import Mathlib

/-!
# CF₄ by-product in the plasma destruction of C₄F₆

In a plasma abatement reactor with steady plug flow, C₄F₆ is destroyed and CF₄ forms as a by-product. Both are removed at first order in the specific input energy E (power per inlet volume flow), with energy constants β₁ and β₂ respectively. Each destroyed C₄F₆ molecule promptly yields on average ph CF₄ molecules; end products re-form neither gas, and the inlet contains no CF₄.

With x = E/β₁ and r = β₁/β₂, the molar flows per inlet C₄F₆ obey y₁ = exp(−x) for C₄F₆ and dy₂/dx = ph·y₁ − r·y₂ for CF₄. For r = 1/2, u = exp(−x/2). For r ≠ 1 the peak of y₂ is ph·g(r), with g(r) = r^(r/(1−r)).

For comparison, a conserving two-state model has one independent fraction f, obeying df/dx = a − k·f with constants a, k and inlet value f0.
-/

open Real

namespace CfByProductInThePlasma

/-- In the two-state model with positive a, k and f0, the fraction f = a/k + (f0 − a/k)·exp(−k·x) has the derivative (a − k·f0)·exp(−k·x) with respect to the reduced energy x > 0. -/
theorem two_state_fraction_derivative (x a k f0 : ℝ) (hx : 0 < x) (ha : 0 < a) (hk : 0 < k) (hf0 : 0 < f0) :
    deriv (fun x ↦ a / k + (f0 - a / k) * exp ((-k) * x)) x = (a - k * f0) * exp ((-k) * x) := by
  have hder : HasDerivAt (fun x ↦ a / k + (f0 - a / k) * exp ((-k) * x)) _ x :=
    (((hasDerivAt_id' _).const_mul (-k)).exp.const_mul (f0 - a / k)).const_add (a / k)
  rw [hder.deriv]
  field_simp
  ring

/-- The CF₄ flow for r = 1/2, y₂ = 2·ph·u·(1 − u), equals ph/2 − 2·ph·(u − 1/2)², a parabola in u with its vertex at u = 1/2 and height ph/2. -/
theorem cf4_flow_parabola_vertex_form (u ph : ℝ) (hu : 0 < u) (hph : 0 < ph) :
    2 * ph * u * (1 - u) = ph / 2 - 2 * ph * (u - 1 / 2) ^ 2 := by
  ring

/-- For r ≠ 1, the CF₄ flow y₂ = ph·(exp(−r·x) − exp(−x))/(1 − r) satisfies the balance dy₂/dx = ph·exp(−x) − r·y₂ at every x > 0. -/
theorem cf4_flow_satisfies_balance_for_unequal_energy_constants (x r ph : ℝ) (hx : 0 < x) (hr : 0 < r) (hph : 0 < ph) (hne : 1 - r ≠ 0) :
    deriv (fun x ↦ ph * (exp ((-r) * x) - exp (-x)) / (1 - r)) x = ph * exp (-x) - r * ph * (exp ((-r) * x) - exp (-x)) / (1 - r) := by
  have hder : HasDerivAt (fun x ↦ ph * (exp ((-r) * x) - exp (-x)) / (1 - r)) _ x :=
    ((((hasDerivAt_id' _).const_mul (-r)).exp.fun_sub (hasDerivAt_id' _).fun_neg.exp).const_mul ph).div_const (1 - r)
  rw [hder.deriv]
  field_simp
  ring

/-- The CF₄ flow y₂ = ph·x·exp(−x) satisfies the balance for r = 1, dy₂/dx = ph·exp(−x) − y₂, at every x > 0. -/
theorem cf4_flow_satisfies_balance_for_equal_energy_constants (x ph : ℝ) (hx : 0 < x) (hph : 0 < ph) :
    deriv (fun x ↦ ph * x * exp (-x)) x = ph * exp (-x) - ph * x * exp (-x) := by
  have hder : HasDerivAt (fun x ↦ ph * x * exp (-x)) _ x :=
    ((hasDerivAt_id' _).const_mul ph).fun_mul (hasDerivAt_id' _).fun_neg.exp
  rw [hder.deriv]
  ring

/-- For positive r ≠ 1, the logarithm of the CF₄ peak height per unit yield, ln g(r) = r·ln r/(1 − r), has the derivative (ln r + 1 − r)/(1 − r)² with respect to r. -/
theorem log_peak_height_derivative (r : ℝ) (hr : 0 < r) (hne : 1 - r ≠ 0) (hne1 : (1 - r) ^ 2 ≠ 0) :
    deriv (fun r ↦ r * log r / (1 - r)) r = (log r + 1 - r) / (1 - r) ^ 2 := by
  have hder : HasDerivAt (fun r ↦ r * log r / (1 - r)) _ r :=
    ((hasDerivAt_id' _).fun_mul ((hasDerivAt_id' _).log (by positivity))).fun_div ((hasDerivAt_id' _).const_sub 1) hne
  rw [hder.deriv]
  field_simp
  ring

end CfByProductInThePlasma
